import Mathlib

/-!
# Reorganization energy from the slope and curvature of a Tafel plot

The electrode reduction V³⁺ + e⁻ → V²⁺ is modelled by free-energy parabolas λs² (reactant) and λ(s−1)² + eη (product), with reaction coordinate s, elementary charge e and overpotential η. Nuclear motion is classical and work terms vanish. The rate constant k is proportional to exp(−ΔG‡/θ), with barrier ΔG‡ and a potential-independent prefactor. The transfer coefficient is α = −θ·d(ln k)/d(eη). Its value αₘ at the data's negative midpoint overpotential ηₘ gives the estimate λ₁ = eηₘ/(2αₘ−1).

In the theorems, lam is the reorganization energy λ, th is θ (Boltzmann's constant times temperature), x is eη, ww is −eηₘ, q is αₘ treated as a variable, and tt is a shift added to eηₘ. The index j counts equal overpotential steps below ηₘ, and ee is ε in an assumed systematic rate factor exp(εj²/4).
-/

open Real

namespace ReorganizationEnergyFromTheSlopeAnd

/-- The reactant and product parabolas have equal free energy at the reaction coordinate s* = (λ + eη)/(2λ). -/
theorem parabolas_cross_at_transition_state (lam x : ℝ) (hlam : 0 < lam) :
    lam * ((lam + x) / (2 * lam)) ^ 2 = lam * ((lam + x) / (2 * lam) - 1) ^ 2 + x := by
  field_simp
  ring

/-- The height λs*² of the reactant parabola at the crossing, which is the barrier ΔG‡, equals (λ + eη)²/(4λ). -/
theorem barrier_height_at_crossing (lam x : ℝ) (hlam : 0 < lam) :
    lam * ((lam + x) / (2 * lam)) ^ 2 = (lam + x) ^ 2 / (4 * lam) := by
  field_simp
  ring

/-- The quantity −(ΔG‡ − λ/4)/θ, which in the model is ln(k/k₀) with k₀ the rate constant at η = 0, equals −eη/(2θ) − (eη)²/(4λθ). -/
theorem log_rate_ratio_quadratic_in_overpotential (lam th x : ℝ) (hlam : 0 < lam) (hth : 0 < th) :
    (-((lam + x) ^ 2 / (4 * lam) - lam / 4)) / th = (-x) / (2 * th) - x ^ 2 / (4 * lam * th) := by
  field_simp
  ring

/-- The transfer coefficient, computed as −θ times the derivative of −ΔG‡/θ with respect to eη, equals 1/2 + eη/(2λ). -/
theorem transfer_coefficient_linear_in_overpotential (lam th x : ℝ) (hlam : 0 < lam) (hth : 0 < th) :
    (-th) * deriv (fun x ↦ (-(lam + x) ^ 2) / (4 * lam * th)) x = 1 / 2 + x / (2 * lam) := by
  have hder : HasDerivAt (fun x ↦ (-(lam + x) ^ 2) / (4 * lam * th)) _ x :=
    (((hasDerivAt_id' _).const_add lam).fun_pow 2).fun_neg.div_const (4 * lam * th)
  rw [hder.deriv]
  field_simp
  ring

/-- At fixed ηₘ, the derivative of λ₁ with respect to αₘ, taken at the model value αₘ = 1/2 + eηₘ/(2λ), equals −2λ²/(eηₘ). -/
theorem slope_estimate_deriv_wrt_transfer_coefficient (lam ww : ℝ) (hlam : 0 < lam) (hww : 0 < ww) (hne : 2 * (1 / 2 - ww / (2 * lam)) - 1 ≠ 0)
    (hne1 : -ww ≠ 0) :
    deriv (fun q ↦ (-ww) / (2 * q - 1)) (1 / 2 - ww / (2 * lam)) = (-2) * lam ^ 2 / (-ww) := by
  have hder : HasDerivAt (fun q ↦ (-ww) / (2 * q - 1)) _ (1 / 2 - ww / (2 * lam)) :=
    (hasDerivAt_const _ (-ww)).fun_div (((hasDerivAt_id' _).const_mul 2).sub_const 1) (by positivity)
  rw [hder.deriv]
  grind

/-- With αₘ held at its model value 1/2 + eηₘ/(2λ), the derivative of λ₁ with respect to a shift of eηₘ equals −λ/(e|ηₘ|). -/
theorem slope_estimate_deriv_wrt_potential_shift (lam ww tt : ℝ) (hlam : 0 < lam) (hww : 0 < ww)
    (hne : 2 * (1 / 2 - ww / (2 * lam)) - 1 ≠ 0) :
    deriv (fun tt ↦ ((-ww) + tt) / (2 * (1 / 2 - ww / (2 * lam)) - 1)) tt = (-lam) / ww := by
  have hder : HasDerivAt (fun tt ↦ ((-ww) + tt) / (2 * (1 / 2 - ww / (2 * lam)) - 1)) _ tt :=
    ((hasDerivAt_id' _).const_add (-ww)).div_const (2 * (1 / 2 - ww / (2 * lam)) - 1)
  rw [hder.deriv]
  grind

/-- At η = 0, the derivative with respect to eη of −ΔG‡/θ, which is ln k up to a constant, equals −1/(2θ). -/
theorem log_rate_slope_at_zero_overpotential (lam th : ℝ) (hlam : 0 < lam) (hth : 0 < th) :
    deriv (fun x ↦ (-(lam + x) ^ 2) / (4 * lam * th)) 0 = (-1) / (2 * th) := by
  have hder : HasDerivAt (fun x ↦ (-(lam + x) ^ 2) / (4 * lam * th)) _ 0 :=
    (((hasDerivAt_id' _).const_add lam).fun_pow 2).fun_neg.div_const (4 * lam * th)
  rw [hder.deriv]
  field_simp
  ring

/-- For j > 0, the systematic contribution εj²/4 to ln k equals the constant ε/2 plus ε/4 times the quadratic j² − 2. -/
theorem systematic_term_splits_into_constant_and_curvature (ee j : ℝ) (hj : 0 < j) :
    ee * j ^ 2 / 4 = ee / 2 + ee / 4 * (j ^ 2 - 2) := by
  ring

end ReorganizationEnergyFromTheSlopeAnd
